import Mathlib

/-!
# Adsorbate coverage on the shrinking wall of a cylindrical via

The sidewall of a via is a circular cylinder that moves inward at constant speed v. It carries an adsorbate with uniform coverage, the fraction of surface sites occupied. None adsorbs, desorbs, is buried or crosses the ends of the wall segment, so conservation keeps radius times coverage constant. Ra is the initial radius of the wall, ra its radius at the end of the run, and t the time since the start.

A simulation moves the wall inward by the distance d in each time step; x is the radius at the start of a step. The explicit update multiplies the coverage by 1 + d/x. Over a whole number of steps from Ra to ra, it loses the fraction d·(Ra − ra)/(Ra·(ra + d)) of the adsorbate. Another update uses the new radius x − d in place of x.
-/

open Real

namespace AdsorbateCoverageOnTheShrinkingWall

/-- The coverage of the conserved adsorbate, relative to its initial value, is Ra/(Ra − v·t). Its time derivative is v divided by the current radius Ra − v·t, times this relative coverage. -/
theorem deriv_relative_coverage_of_conserved_adsorbate (Ra v t : ℝ) (hRa : 0 < Ra) (hv : 0 < v) (ht : 0 < t) (hne : Ra - v * t ≠ 0) :
    deriv (fun t ↦ Ra / (Ra - v * t)) t = v / (Ra - v * t) * Ra / (Ra - v * t) := by
  have hder : HasDerivAt (fun t ↦ Ra / (Ra - v * t)) _ t :=
    (hasDerivAt_const _ Ra).fun_div (((hasDerivAt_id' _).const_mul v).const_sub Ra) hne
  rw [hder.deriv]
  field_simp
  ring

/-- The derivative of the fraction of adsorbate lost by the explicit update, with respect to the distance d moved per step, is (Ra − ra)·ra/(Ra·(ra + d)²). -/
theorem deriv_lost_fraction_wrt_step_distance (Ra ra d : ℝ) (hRa : 0 < Ra) (hra : 0 < ra) (hd : 0 < d) :
    deriv (fun d ↦ d * (Ra - ra) / (Ra * (ra + d))) d = (Ra - ra) * ra / (Ra * (ra + d) ^ 2) := by
  have hder : HasDerivAt (fun d ↦ d * (Ra - ra) / (Ra * (ra + d))) _ d :=
    ((hasDerivAt_id' _).mul_const (Ra - ra)).fun_div (((hasDerivAt_id' _).const_add ra).const_mul Ra) (by positivity)
  rw [hder.deriv]
  field_simp
  ring

/-- When the coverage is updated with the new radius x − d, the radius ratio times the coverage ratio of one step equals 1. -/
theorem amount_ratio_eq_one_for_new_radius_update (x d : ℝ) (hx : 0 < x) (hd : 0 < d) (hne : x - d ≠ 0) :
    (1 - d / x) * (1 + d / (x - d)) = 1 := by
  field_simp
  ring

end AdsorbateCoverageOnTheShrinkingWall
